import Mathlib

/-!
# Solidus slope and ageing time from the remelting of a diffused Sn layer in Cu

A thin Sn layer in Cu is aged at constant temperature and then heated until melting starts. All the Sn is taken to start in one plane, the centre, and to spread with constant diffusivity into Cu unbounded on both sides. Ms is the Sn amount per joint area, t the ageing time, and Ds the diffusivity. After the reference ageing time ts, the Sn concentration at the centre is cs, and melting starts at a temperature lower by ths than the melting point of pure Cu. The solidus is linear and falls by mf per unit of Sn concentration (amount per volume), so mf = ths / cs is positive. Df is the diffusivity calculated from Ms, ts and cs as Ms² / (4π ts cs²). ds is a chosen distance of the remelting temperature below the melting point of pure Cu.
-/

open Real

namespace SolidusSlopeAndAgeingTimeFrom

/-- At the centre plane, position 0, the Gaussian concentration profile has the value Ms / √(4π Ds t). -/
theorem gaussian_profile_at_centre (t Ds Ms : ℝ) (ht : 0 < t) (hDs : 0 < Ds) (hMs : 0 < Ms) :
    Ms / √(4 * π * Ds * t) * exp ((-0 ^ 2) / (4 * Ds * t)) = Ms / √(4 * π * Ds * t) := by
  norm_num

/-- The relative sensitivity of mf = ths / cs to the temperature drop ths, which is (ths / mf) · ∂mf/∂ths at fixed cs, equals 1. -/
theorem relative_sensitivity_of_solidus_slope_to_temperature_drop (cs ths mf : ℝ) (hcs : 0 < cs) (hths : 0 < ths) (emf : mf = ths / cs) :
    ths * deriv (fun ths ↦ ths / cs) ths / mf = 1 := by
  subst emf
  have hder : HasDerivAt (fun ths ↦ ths / cs) _ ths :=
    (hasDerivAt_id' _).div_const cs
  rw [hder.deriv]
  field_simp

/-- The relative sensitivity of mf = ths / cs to the centre concentration cs, which is (cs / mf) · ∂mf/∂cs at fixed ths, equals −1. -/
theorem relative_sensitivity_of_solidus_slope_to_centre_concentration (cs ths mf : ℝ) (hcs : 0 < cs) (hths : 0 < ths) (emf : mf = ths / cs) :
    cs * deriv (fun cs ↦ ths / cs) cs / mf = -1 := by
  subst emf
  have hder : HasDerivAt (fun cs ↦ ths / cs) _ cs :=
    (hasDerivAt_const _ ths).fun_div (hasDerivAt_id' _) (by positivity)
  rw [hder.deriv]
  field_simp
  ring

/-- With mf and Df calculated from the measured quantities, the expression mf² Ms² / (4π Df ds²) for the ageing time that brings the remelting temperature to ds below the melting point of pure Cu equals ts (ths / ds)². -/
theorem ageing_time_from_temperature_drop_ratio (Ms cs ths ts ds Df mf : ℝ) (hMs : 0 < Ms) (hcs : 0 < cs) (hths : 0 < ths) (hts : 0 < ts)
    (hds : 0 < ds) (eDf : Df = Ms ^ 2 / (4 * π * ts * cs ^ 2)) (emf : mf = ths / cs) :
    mf ^ 2 * Ms ^ 2 / (4 * π * Df * ds ^ 2) = ts * (ths / ds) ^ 2 := by
  subst emf eDf
  field_simp

end SolidusSlopeAndAgeingTimeFrom
